import Mathlib

/-!
# Boundary current and transconductance in charge-integration sensing of NAND cells

A precharged sense node is discharged by a constant memory-cell current for a set time. The cell counts as conducting if the node voltage drops by at least a required swing. The boundary current is therefore capacitance times swing divided by time. The relative errors of capacitance, swing and time are lam·xc, lam·xv and lam·xt, where lam is a common scale factor and xc, xv, xt are positive. For a cell in subthreshold, the current is fex = Iz·exp(u/phi). Here Iz is the nominal boundary current, u is the gate voltage minus the gate voltage at which the cell carries Iz, and phi = nkT/q, with slope factor n, Boltzmann constant k, temperature T and elementary charge q. The case u > 0 is a current above Iz, still within the exponential range. The transconductance is the derivative of the current with respect to u.
-/

open Real

namespace BoundaryCurrentAndTransconductanceInCharge

/-- The derivative of the ratio of boundary current to nominal boundary current with respect to lam, at lam = 0, is xc + xv - xt. The timing error enters with the opposite sign to the capacitance and swing errors. -/
theorem boundary_current_first_order_error (xc xv xt : ℝ) (hxc : 0 < xc) (hxv : 0 < xv) (hxt : 0 < xt) (hne : 1 + 0 * xt ≠ 0) :
    deriv (fun lam ↦ (1 + lam * xc) * (1 + lam * xv) / (1 + lam * xt)) 0 = xc + xv - xt := by
  have hder : HasDerivAt (fun lam ↦ (1 + lam * xc) * (1 + lam * xv) / (1 + lam * xt)) _ 0 :=
    ((((hasDerivAt_id' _).mul_const xc).const_add 1).fun_mul (((hasDerivAt_id' _).mul_const xv).const_add 1)).fun_div (((hasDerivAt_id' _).mul_const xt).const_add 1) (by positivity)
  rw [hder.deriv]
  ring

/-- If the relative error of the integration time equals that of the capacitance, the ratio of boundary current to nominal boundary current is 1 + lam·xv, which contains only the swing error. -/
theorem capacitance_error_cancels_when_time_tracks (xc xv lam : ℝ) (hxc : 0 < xc) (hxv : 0 < xv) (hlam : 0 < lam) :
    (1 + lam * xc) * (1 + lam * xv) / (1 + lam * xc) = 1 + lam * xv := by
  field_simp

/-- For the exponential current law, the cell current divided by the transconductance at the same gate voltage equals phi. -/
theorem subthreshold_current_div_transconductance (u phi Iz fex : ℝ) (hu : 0 < u) (hphi : 0 < phi) (hIz : 0 < Iz)
    (hne : deriv (fun u ↦ Iz * exp (u / phi)) u ≠ 0) (efex : fex = Iz * exp (u / phi)) :
    fex / deriv (fun u ↦ Iz * exp (u / phi)) u = phi := by
  subst efex
  have hder : HasDerivAt (fun u ↦ Iz * exp (u / phi)) _ u :=
    ((hasDerivAt_id' _).div_const phi).exp.const_mul Iz
  rw [hder.deriv]
  field_simp

end BoundaryCurrentAndTransconductanceInCharge
